import Mathlib

/-!
# Relaxation times and current shares in a copper–gold alloy

In dilute copper–gold, electrons are scattered by phonons and by gold, and the two rates add for each electron state. t1 and t2 are the relaxation times of one state for phonon and gold scattering alone; th is a positive dimensionless number.

The conducting states form two groups, neck and belly, each with constant relaxation times. The neck carries the share x of the current with phonon scattering alone and y with gold scattering alone, where x < y is assumed. The theorems use aa = y(1 − y)/(y − x)² and bb = x(1 − x)/(y − x)², both positive, and Se = (aa − bb)² + 2(aa + bb) + 1. In these terms, x = (1 − (1 + aa − bb)/√Se)/2 and y = (1 + (1 − aa + bb)/√Se)/2.
-/

open Real

namespace RelaxationTimesAndCurrentSharesIn

/-- The weighted sum th²·t1 + (1 − th)²·t2 of the two relaxation times, minus the combined relaxation time t1·t2/(t1 + t2), equals the square of th·t1 − (1 − th)·t2 divided by t1 + t2. -/
theorem weighted_times_sub_combined_time_eq_square_div_sum (t1 t2 th : ℝ) (ht1 : 0 < t1) (ht2 : 0 < t2) (hth : 0 < th) :
    th ^ 2 * t1 + (1 - th) ^ 2 * t2 - t1 * t2 / (t1 + t2) = (th * t1 - (1 - th) * t2) ^ 2 / (t1 + t2) := by
  field_simp
  ring

/-- The derivative of the neck's current share x under phonon scattering alone with respect to aa, at fixed bb, is −2·bb/(√Se)³. -/
theorem deriv_phonon_neck_share_wrt_aa (aa bb Se : ℝ) (haa : 0 < aa) (hbb : 0 < bb)
    (hne : √((aa - bb) ^ 2 + 2 * (aa + bb) + 1) ≠ 0) (hne1 : (√Se) ^ 3 ≠ 0)
    (eSe : Se = (aa - bb) ^ 2 + 2 * (aa + bb) + 1) :
    deriv (fun aa ↦ (1 - (1 + aa - bb) / √((aa - bb) ^ 2 + 2 * (aa + bb) + 1)) / 2) aa = (-2) * bb / (√Se) ^ 3 := by
  subst eSe
  have hder : HasDerivAt (fun aa ↦ (1 - (1 + aa - bb) / √((aa - bb) ^ 2 + 2 * (aa + bb) + 1)) / 2) _ aa :=
    (((((hasDerivAt_id' _).const_add 1).sub_const bb).fun_div ((((((hasDerivAt_id' _).sub_const bb).fun_pow 2).fun_add (((hasDerivAt_id' _).add_const bb).const_mul 2)).add_const 1).sqrt (by positivity)) hne).const_sub 1).div_const 2
  rw [hder.deriv]
  field_simp
  rw [Real.sq_sqrt (by positivity)]
  ring

/-- The derivative of the neck's current share x under phonon scattering alone with respect to bb, at fixed aa, is (1 + aa + bb)/(√Se)³. -/
theorem deriv_phonon_neck_share_wrt_bb (aa bb Se : ℝ) (haa : 0 < aa) (hbb : 0 < bb)
    (hne : √((aa - bb) ^ 2 + 2 * (aa + bb) + 1) ≠ 0) (hne1 : (√Se) ^ 3 ≠ 0)
    (eSe : Se = (aa - bb) ^ 2 + 2 * (aa + bb) + 1) :
    deriv (fun bb ↦ (1 - (1 + aa - bb) / √((aa - bb) ^ 2 + 2 * (aa + bb) + 1)) / 2) bb = (1 + aa + bb) / (√Se) ^ 3 := by
  subst eSe
  have hder : HasDerivAt (fun bb ↦ (1 - (1 + aa - bb) / √((aa - bb) ^ 2 + 2 * (aa + bb) + 1)) / 2) _ bb :=
    ((((hasDerivAt_id' _).const_sub (1 + aa)).fun_div ((((((hasDerivAt_id' _).const_sub aa).fun_pow 2).fun_add (((hasDerivAt_id' _).const_add aa).const_mul 2)).add_const 1).sqrt (by positivity)) hne).const_sub 1).div_const 2
  rw [hder.deriv]
  field_simp
  rw [Real.sq_sqrt (by positivity)]
  ring

/-- The derivative of the neck's current share y under gold scattering alone with respect to aa, at fixed bb, is −(1 + aa + bb)/(√Se)³. -/
theorem deriv_gold_neck_share_wrt_aa (aa bb Se : ℝ) (haa : 0 < aa) (hbb : 0 < bb)
    (hne : √((aa - bb) ^ 2 + 2 * (aa + bb) + 1) ≠ 0) (hne1 : (√Se) ^ 3 ≠ 0)
    (eSe : Se = (aa - bb) ^ 2 + 2 * (aa + bb) + 1) :
    deriv (fun aa ↦ (1 + (1 - aa + bb) / √((aa - bb) ^ 2 + 2 * (aa + bb) + 1)) / 2) aa = (-(1 + aa + bb)) / (√Se) ^ 3 := by
  subst eSe
  have hder : HasDerivAt (fun aa ↦ (1 + (1 - aa + bb) / √((aa - bb) ^ 2 + 2 * (aa + bb) + 1)) / 2) _ aa :=
    (((((hasDerivAt_id' _).const_sub 1).add_const bb).fun_div ((((((hasDerivAt_id' _).sub_const bb).fun_pow 2).fun_add (((hasDerivAt_id' _).add_const bb).const_mul 2)).add_const 1).sqrt (by positivity)) hne).const_add 1).div_const 2
  rw [hder.deriv]
  field_simp
  rw [Real.sq_sqrt (by positivity)]
  ring

/-- The derivative of the neck's current share y under gold scattering alone with respect to bb, at fixed aa, is 2·aa/(√Se)³. -/
theorem deriv_gold_neck_share_wrt_bb (aa bb Se : ℝ) (haa : 0 < aa) (hbb : 0 < bb)
    (hne : √((aa - bb) ^ 2 + 2 * (aa + bb) + 1) ≠ 0) (hne1 : (√Se) ^ 3 ≠ 0)
    (eSe : Se = (aa - bb) ^ 2 + 2 * (aa + bb) + 1) :
    deriv (fun bb ↦ (1 + (1 - aa + bb) / √((aa - bb) ^ 2 + 2 * (aa + bb) + 1)) / 2) bb = 2 * aa / (√Se) ^ 3 := by
  subst eSe
  have hder : HasDerivAt (fun bb ↦ (1 + (1 - aa + bb) / √((aa - bb) ^ 2 + 2 * (aa + bb) + 1)) / 2) _ bb :=
    ((((hasDerivAt_id' _).const_add (1 - aa)).fun_div ((((((hasDerivAt_id' _).const_sub aa).fun_pow 2).fun_add (((hasDerivAt_id' _).const_add aa).const_mul 2)).add_const 1).sqrt (by positivity)) hne).const_add 1).div_const 2
  rw [hder.deriv]
  field_simp
  rw [Real.sq_sqrt (by positivity)]
  ring

end RelaxationTimesAndCurrentSharesIn
